import Mathlib

/-!
# Binomial parameter of an avalanche-diode array

A light pulse falls on an array of n avalanche diodes, each of which is on if it fires at least once during the gate. The number of diodes that are on has mean m and variance V, and the binomial parameter is Q = n·V/(m(n − m)) − 1.

Classical light is a mixture of coherent pulses. It is split equally over identical diodes, which fire independently for a given coherent pulse. Each diode is then on with a probability p that may vary over the mixture; a is the mean of p and s the mean of p². For a single-photon pulse without dark firings, g is the detection efficiency.

In the case of two independent diodes under a coherent pulse, p1 and p2 are their on-probabilities, and mU and VU are the mean and variance of the number that are on.
-/

open Real

namespace BinomialParameterOfAnAvalancheDiode

/-- For a mixture of coherent pulses, Q equals n − 1 times the variance of the on-probability, s − a², divided by a(1 − a). -/
theorem binomial_parameter_of_classical_light (n a s : ℝ) (hn : 0 < n) (ha : 0 < a) (hs : 0 < s) (hne : n * a * (n - n * a) ≠ 0)
    (hne1 : a * (1 - a) ≠ 0) :
    n * (n * (n - 1) * s + n * a - n ^ 2 * a ^ 2) / (n * a * (n - n * a)) - 1 = (n - 1) * (s - a ^ 2) / (a * (1 - a)) := by
  grind

/-- For a pulse of exactly one photon and no dark firings, where the number of diodes on has mean g and variance g(1 − g), Q equals −g(n − 1)/(n − g). -/
theorem binomial_parameter_of_single_photon (n g : ℝ) (hn : 0 < n) (hg : 0 < g) (hne : g * (n - g) ≠ 0) (hne1 : n - g ≠ 0) :
    n * g * (1 - g) / (g * (n - g)) - 1 = (-g) * (n - 1) / (n - g) := by
  field_simp
  ring

/-- For two independent diodes with on-probabilities p1 and p2, Q equals minus the square of half their difference, divided by p̄(1 − p̄), where p̄ is the average of p1 and p2. -/
theorem binomial_parameter_of_two_unequal_diodes (p1 p2 mU VU : ℝ) (hp1 : 0 < p1) (hp2 : 0 < p2) (hne : mU * (2 - mU) ≠ 0)
    (hne1 : (p1 + p2) / 2 * (1 - (p1 + p2) / 2) ≠ 0)
    (emU : mU = p1 * (1 - p2) + p2 * (1 - p1) + 2 * p1 * p2)
    (eVU : VU = p1 * (1 - p2) + p2 * (1 - p1) + 4 * p1 * p2 - mU ^ 2) :
    2 * VU / (mU * (2 - mU)) - 1 = (-((p1 - p2) / 2) ^ 2) / ((p1 + p2) / 2 * (1 - (p1 + p2) / 2)) := by
  subst eVU emU
  grind

end BinomialParameterOfAnAvalancheDiode
